import Mathlib

/-!
# Stefan–Maxwell diffusion of a precursor in a two-component carrier gas

A precursor (GaCl) diffuses through carriers 1 (N₂) and 2 (H₂) across a steady, planar, reaction-free layer from the gas stream (z = 0) to a surface (z = δ). The ideal gas has uniform temperature, pressure and number density n, and obeys the Stefan–Maxwell equations. Fluxes count positive towards the surface; carrier fluxes vanish unless stated otherwise.

A and B are the precursor's binary diffusivities in carriers 1 and 2. g is the precursor flux divided by n, and q = gδ. xi, x1, x2 are the local mole fractions of precursor and carriers. In the gas stream, xg is the precursor's mole fraction and y is carrier 1's fraction within the carrier. The effective diffusivity D is defined by 1/D = y/A + (1−y)/B. u is a common carrier velocity; nu is the number of H₂ molecules released per GaCl consumed.
-/

open Real

namespace StefanMaxwellDiffusionOfAPrecursor

/-- With the carrier profiles x1 = (1 − xg) y exp(gz/A) and x2 = (1 − xg)(1 − y) exp(gz/B), the precursor fraction 1 − x1 − x2 has the z-derivative −g (x1/A + x2/B). This is the precursor's Stefan–Maxwell equation for carriers at rest. -/
theorem precursor_profile_satisfies_stefan_maxwell (y A B z g xg : ℝ) (hy : 0 < y) (hA : 0 < A) (hB : 0 < B) (hz : 0 < z) (hg : 0 < g)
    (hxg : 0 < xg) :
    deriv (fun z ↦ 1 - (1 - xg) * (y * exp (g * z / A) + (1 - y) * exp (g * z / B))) z = (-g) * ((1 - xg) * y * exp (g * z / A) / A + (1 - xg) * (1 - y) * exp (g * z / B) / B) := by
  have hder : HasDerivAt (fun z ↦ 1 - (1 - xg) * (y * exp (g * z / A) + (1 - y) * exp (g * z / B))) _ z :=
    ((((((hasDerivAt_id' _).const_mul g).div_const A).exp.const_mul y).fun_add ((((hasDerivAt_id' _).const_mul g).div_const B).exp.const_mul (1 - y))).const_mul (1 - xg)).const_sub 1
  rw [hder.deriv]
  ring

/-- When both carriers move with velocity u, the Stefan–Maxwell sum for the gradient of the precursor fraction equals −(g − xi·u)(x1/A + x2/B). Here g − xi·u is the precursor flux relative to the carrier, divided by n. -/
theorem stefan_maxwell_sum_with_flowing_carrier (A B g x1 x2 xi u : ℝ) (hA : 0 < A) (hB : 0 < B) (hg : 0 < g) (hx1 : 0 < x1)
    (hx2 : 0 < x2) (hxi : 0 < xi) (hu : 0 < u) :
    (xi * x1 * u - x1 * g) / A + (xi * x2 * u - x2 * g) / B = (-(g - xi * u)) * (x1 / A + x2 / B) := by
  ring

/-- When carrier 1 is at rest and the flux of carrier 2 is −nu times the precursor flux, the Stefan–Maxwell sum for the gradient of the precursor fraction equals −g (x1/A + x2/B + nu·xi/B). -/
theorem stefan_maxwell_sum_with_hydrogen_release (A B g x1 x2 xi nu : ℝ) (hA : 0 < A) (hB : 0 < B) (hg : 0 < g) (hx1 : 0 < x1)
    (hx2 : 0 < x2) (hxi : 0 < xi) (hnu : 0 < nu) :
    (0 - x1 * g) / A + (xi * ((-nu) * g) - x2 * g) / B = (-g) * (x1 / A + x2 / B + nu * xi / B) := by
  ring

/-- The expression 1 − 1/(y exp(q/A) + (1 − y) exp(q/B)) gives the precursor fraction in the gas stream when that at the surface is zero. Its derivative with respect to q at q = 0 is y/A + (1 − y)/B, that is, 1/D. -/
theorem stream_fraction_slope_at_zero_flux_eq_inverse_diffusivity (y A B : ℝ) (hy : 0 < y) (hA : 0 < A) (hB : 0 < B)
    (hne : y * exp (0 / A) + (1 - y) * exp (0 / B) ≠ 0) :
    deriv (fun q ↦ 1 - 1 / (y * exp (q / A) + (1 - y) * exp (q / B))) 0 = y / A + (1 - y) / B := by
  have hder : HasDerivAt (fun q ↦ 1 - 1 / (y * exp (q / A) + (1 - y) * exp (q / B))) _ 0 :=
    ((hasDerivAt_const _ 1).fun_div ((((hasDerivAt_id' _).div_const A).exp.const_mul y).fun_add (((hasDerivAt_id' _).div_const B).exp.const_mul (1 - y))) (by positivity)).const_sub 1
  rw [hder.deriv]
  simp
  ring

/-- The linear mean yA + (1 − y)B of the binary diffusivities, multiplied by 1/D, equals 1 + y(1 − y)(A − B)²/(AB). -/
theorem ratio_of_linear_mean_to_effective_diffusivity (y A B : ℝ) (hy : 0 < y) (hA : 0 < A) (hB : 0 < B) :
    (y * A + (1 - y) * B) * (y / A + (1 - y) / B) = 1 + y * (1 - y) * (A - B) ^ 2 / (A * B) := by
  field_simp
  ring

end StefanMaxwellDiffusionOfAPrecursor
